import Mathlib

/-!
# Heat dissipated in charging a capacitor with a voltage ramp

An initially uncharged capacitance C is charged through a constant series resistance R. The supply voltage rises linearly from 0 to V in a time T and then stays at V until the current has vanished. The total heat produced in the resistance is taken as given: E = CV²·r[1 − r(1 − exp(−1/r))], with r = RC/T. With x = 1/r = T/(RC), the scaling function is φ(x) = (x − 1 + exp(−x))/x².

In the theorems, fx is the value φ(x), and sx is the expression 2 − x(1 − exp(−x))/(x − 1 + exp(−x)). Rs is the resistance R, Cs the capacitance C, Vv the final voltage V, and Ss the slew rate S = V/T, so that x = V/(SRC).
-/

open Real

namespace HeatDissipatedInChargingACapacitor

/-- For r > 0, the dimensionless heat E/(CV²) = r[1 − r(1 − exp(−1/r))] equals the scaling function φ at x = 1/r. -/
theorem heat_factor_eq_scaling_function (r : ℝ) (hr : 0 < r) :
    r * (1 - r * (1 - exp ((-1) / r))) = (1 / r - 1 + exp (-(1 / r))) / (1 / r) ^ 2 := by
  field_simp
  ring

/-- For x > 0 with φ(x) ≠ 0, the local exponent −x·φ′(x)/φ(x) of the scaling function equals 2 − x(1 − exp(−x))/(x − 1 + exp(−x)). -/
theorem local_exponent_of_scaling_function (x fx sx : ℝ) (hx : 0 < x) (hne : x - 1 + exp (-x) ≠ 0) (hne1 : fx ≠ 0)
    (efx : fx = (x - 1 + exp (-x)) / x ^ 2)
    (esx : sx = 2 - x * (1 - exp (-x)) / (x - 1 + exp (-x))) :
    (-x) * deriv (fun x ↦ (x - 1 + exp (-x)) / x ^ 2) x / fx = sx := by
  subst esx efx
  have hder : HasDerivAt (fun x ↦ (x - 1 + exp (-x)) / x ^ 2) _ x :=
    (((hasDerivAt_id' _).sub_const 1).fun_add (hasDerivAt_id' _).fun_neg.exp).fun_div ((hasDerivAt_id' _).fun_pow 2) (by positivity)
  rw [hder.deriv]
  field_simp
  ring

/-- For positive R, C, V and slew rate S, the heat CV²·φ(x) at x = V/(SRC) equals C(SRC)²·(x − 1 + exp(−x)). -/
theorem heat_in_terms_of_slew_rate (Rs Cs Vv Ss : ℝ) (hRs : 0 < Rs) (hCs : 0 < Cs) (hVv : 0 < Vv) (hSs : 0 < Ss) :
    Cs * Vv ^ 2 * ((Vv / (Ss * Rs * Cs) - 1 + exp (-(Vv / (Ss * Rs * Cs)))) / (Vv / (Ss * Rs * Cs)) ^ 2) = Cs * (Ss * Rs * Cs) ^ 2 * (Vv / (Ss * Rs * Cs) - 1 + exp ((-Vv) / (Ss * Rs * Cs))) := by
  field_simp

end HeatDissipatedInChargingACapacitor
